import Mathlib

/-!
# Two algebraic identities for photon tunnelling between dielectrics

Two thick, identical, non-magnetic dielectrics exchange thermal radiation across a planar vacuum gap. The symbol nn is their real refractive index, with absorption taken to zero. A wave has vacuum wavenumber k₀ and wavevector component K parallel to the surfaces. Its normal wavenumbers are kₘ = √(nn²k₀² − K²) in the dielectric and k_g = √(k₀² − K²) in the gap. The symbol vv is kₘ/k₀, so vv² − (nn² − 1) is k_g²/k₀², which is negative for tunnelling waves.

For p polarisation the boundary conditions involve Y = kₘ/nn², so vv/nn² is Y/k₀. The transmission across the gap depends on Y² − k_g². For K much larger than nn·k₀, the p reflection amplitude of one surface tends to r₀ = (nn² − 1)/(nn² + 1). The quantity 1 − r₀² enters the small-gap flux when weak absorption is restored.
-/

open Real

namespace TwoAlgebraicIdentitiesForPhotonTunnelling

/-- For positive vv and nn, the p-polarisation quantity (Y² − k_g²)/k₀² equals (nn² − 1) times the factor 1 − (nn² + 1)vv²/nn⁴. -/
theorem p_polarisation_wavenumber_mismatch_factorises (vv nn : ℝ) (hvv : 0 < vv) (hnn : 0 < nn) :
    (vv / nn ^ 2) ^ 2 - (vv ^ 2 - (nn ^ 2 - 1)) = (nn ^ 2 - 1) * (1 - (nn ^ 2 + 1) * vv ^ 2 / nn ^ 4) := by
  field_simp
  ring

/-- For a positive refractive index nn, the large-K p reflection amplitude r₀ = (nn² − 1)/(nn² + 1) satisfies 1 − r₀² = 4nn²/(nn² + 1)². -/
theorem one_minus_squared_limiting_p_reflection_amplitude (nn : ℝ) (hnn : 0 < nn) :
    1 - ((nn ^ 2 - 1) / (nn ^ 2 + 1)) ^ 2 = 4 * nn ^ 2 / (nn ^ 2 + 1) ^ 2 := by
  field_simp
  ring

end TwoAlgebraicIdentitiesForPhotonTunnelling
